import Mathlib

/-!
# Two identities for the Klein–Gordon lower bound to the Salpeter ground state

A spinless particle moves in three dimensions in an attractive potential energy V, no deeper than a Coulomb potential of strength below 1/2. Energies include the rest energy and are in units of mc², momenta p in mc, lengths in ħ/(mc). Two steps in bounding the ground-state energy of √(1 + p²) + V from below by the Klein–Gordon ground level are proved here.

The first serves to complete a square with the radial field of component q(r) = k + (1 − sg)/r, whose divergence is (1/r²) d(r²q)/dr. Here r is the distance from the centre, and k and sg are the decay constant and exponent parameter of the function r^(sg − 1) exp(−kr).

The second concerns the Klein–Gordon equation (E − V)²φ = (1 + p²)φ. Here e1 and e2 are two values of the energy E, and vv is the value of V at a point.
-/

open Real

namespace TwoIdentitiesForTheKleinGordon

/-- For positive r, k and sg, the square of the radial field q = k + (1 − sg)/r minus its divergence (1/r²) d(r²q)/dr equals k² − 2·sg·k/r − sg(1 − sg)/r². -/
theorem radial_field_square_minus_divergence (r k sg : ℝ) (hr : 0 < r) (hk : 0 < k) (hsg : 0 < sg) :
    (k + (1 - sg) / r) ^ 2 - deriv (fun r ↦ r ^ 2 * (k + (1 - sg) / r)) r / r ^ 2 = k ^ 2 - 2 * sg * k / r - sg * (1 - sg) / r ^ 2 := by
  have hder : HasDerivAt (fun r ↦ r ^ 2 * (k + (1 - sg) / r)) _ r :=
    ((hasDerivAt_id' _).fun_pow 2).fun_mul (((hasDerivAt_const _ (1 - sg)).fun_div (hasDerivAt_id' _) (by positivity)).const_add k)
  rw [hder.deriv]
  field_simp
  ring

/-- When the energy goes from e1 to e2 at a fixed potential energy vv, the Klein–Gordon term (E − V)² changes by (e2 − e1)(e1 + e2 − 2·vv). -/
theorem change_of_squared_energy_minus_potential (e1 e2 vv : ℝ) :
    (e2 - vv) ^ 2 - (e1 - vv) ^ 2 = (e2 - e1) * (e1 + e2 - 2 * vv) := by
  ring

end TwoIdentitiesForTheKleinGordon
